import Mathlib

/-!
# Cosine scaling and the correlation-length exponent at a transition between flat surface phases

A crystal surface with layer spacing d, coarse-grained height h and isotropic stiffness S is described by a sine-Gordon free energy. T is the thermal energy (Boltzmann's constant times temperature). Removing the height modes with wavenumbers between Λe^(−l) and Λ, the largest wavenumber, takes away a Gaussian height variance T l/(2πS). The number n labels the term cos(2πnh/d), and x = πT/(S d²) is the scaling dimension of the n = 1 term.

Near the transition x is treated as constant, at its long-distance value. The n = 1 term has initial coefficient of magnitude u, which grows under coarse-graining as u e^((2−x)s), where s is the logarithm of the length rescaling factor. The surface locks into a flat phase when this magnitude reaches c. For 1/2 < x < 2 the correlation length diverges with exponent ν = 1/(2 − x).
-/

open Real

namespace CosineScalingAndTheCorrelationLength

/-- For the term cos(2πnh/d), half the squared coefficient of h times the height variance of the removed modes equals n²x l, with x = πT/(S d²). -/
theorem half_sq_coeff_mul_height_variance_eq_sq_mul_dimension (l S T d n : ℝ) (hl : 0 < l) (hS : 0 < S) (hT : 0 < T) (hd : 0 < d) (hn : 0 < n) :
    (2 * π * n / d) ^ 2 * (T * l / (2 * π * S)) / 2 = n ^ 2 * (π * T / (S * d ^ 2)) * l := by
  field_simp

/-- The logarithmic rescaling at locking, log(c/u)/(2 − x), has derivative −1/(2 − x) with respect to log u. -/
theorem neg_log_deriv_locking_scale_eq_inv_two_sub (x u c : ℝ) (hx : 0 < x) (hu : 0 < u) (hc : 0 < c) (hne : 2 - x ≠ 0) :
    (-u) * deriv (fun u ↦ log (c / u) / (2 - x)) u = 1 / (2 - x) := by
  have hder : HasDerivAt (fun u ↦ log (c / u) / (2 - x)) _ u :=
    (((hasDerivAt_const _ c).fun_div (hasDerivAt_id' _) (by positivity)).log (by positivity)).div_const (2 - x)
  rw [hder.deriv]
  field_simp
  ring

/-- The derivative of the correlation-length exponent ν = 1/(2 − x) with respect to x equals ν². -/
theorem deriv_correlation_exponent_eq_sq (x : ℝ) (hx : 0 < x) (hne : 2 - x ≠ 0) (hne1 : (2 - x) ^ 2 ≠ 0) :
    deriv (fun x ↦ 1 / (2 - x)) x = 1 / (2 - x) ^ 2 := by
  have hder : HasDerivAt (fun x ↦ 1 / (2 - x)) _ x :=
    (hasDerivAt_const _ 1).fun_div ((hasDerivAt_id' _).const_sub 2) hne
  rw [hder.deriv]
  ring

end CosineScalingAndTheCorrelationLength
